import Mathlib

/-!
# Kinetic and potential energy of H₂⁺ in the Finkelstein–Horowitz function

One electron moves between two fixed nuclei of charge Z a distance R apart (atomic units; Z = 1 is H₂⁺). Its trial function is the normalised sum of two 1s orbitals with common exponent ζ. Lengths are scaled by ζ: w = ζR > 0 is the scaled nuclear separation, ρ₁ and ρ₂ are the scaled electron–nucleus distances, and fᵢ = exp(−ρᵢ)/√π are the orbitals. Sw = ⟨f₁|f₂⟩ is the overlap, jw = ⟨f₁|1/ρ₂|f₁⟩ the attraction of one orbital's charge to the other nucleus, and kw = ⟨f₁|1/ρ₁|f₂⟩ the attraction of the overlap charge to one nucleus. The kinetic energy is ζ²·tw and the electron–nucleus potential energy is Zζ·vw. Qw abbreviates exp(w) + 1 + w + w²/3, which is exp(w)(1 + Sw). The expressions for these quantities are taken as hypotheses; the theorems are algebraic identities among them.
-/

open Real

namespace KineticAndPotentialEnergyOfH

/-- The diagonal kinetic element ½ plus the off-diagonal element kw − Sw/2, divided by 1 + Sw, equals the closed form tw = [1 + exp(−w)(1 + w − w²/3)]/[2(1 + Sw)] of the scaled kinetic energy. -/
theorem scaled_kinetic_energy_closed_form (w Sw kw tw : ℝ) (hw : 0 < w) (eSw : Sw = exp (-w) * (1 + w + w ^ 2 / 3))
    (ekw : kw = exp (-w) * (1 + w))
    (etw : tw = (1 + exp (-w) * (1 + w - w ^ 2 / 3)) / (2 * (1 + Sw))) :
    (1 / 2 + kw - Sw / 2) / (1 + Sw) = tw := by
  subst etw ekw eSw
  field_simp
  ring

/-- The scaled kinetic energy tw minus its value ½ in an isolated atom equals −w² exp(−w)/[3(1 + Sw)]. -/
theorem scaled_kinetic_energy_minus_atomic_value (w Sw tw : ℝ) (hw : 0 < w) (eSw : Sw = exp (-w) * (1 + w + w ^ 2 / 3))
    (etw : tw = (1 + exp (-w) * (1 + w - w ^ 2 / 3)) / (2 * (1 + Sw))) :
    tw - 1 / 2 = (-w ^ 2) * exp (-w) / (3 * (1 + Sw)) := by
  subst etw eSw
  field_simp
  ring

/-- With vw = −(1 + jw + 2kw)/(1 + Sw), the quantity vw + 1 + 1/w equals [exp(−2w)(1 + 1/w) + exp(−w)(w³ − 2w² + 3)/(3w)]/(1 + Sw). For Z = ζ = 1 this quantity is the potential energy, nuclear repulsion included, minus that of the separated atom. -/
theorem frozen_exponent_potential_energy_change_closed_form (w Sw jw kw vw : ℝ) (hw : 0 < w) (eSw : Sw = exp (-w) * (1 + w + w ^ 2 / 3))
    (ejw : jw = 1 / w - exp ((-2) * w) * (1 + 1 / w)) (ekw : kw = exp (-w) * (1 + w))
    (evw : vw = (-(1 + jw + 2 * kw)) / (1 + Sw)) :
    vw + 1 + 1 / w = (exp ((-2) * w) * (1 + 1 / w) + exp (-w) * (w ^ 3 - 2 * w ^ 2 + 3) / (3 * w)) / (1 + Sw) := by
  subst evw ekw ejw eSw
  field_simp
  ring

/-- When exp(w) in Qw is replaced by its Taylor polynomial 1 + w + w²/2 + w³/6, the expression 3Qw − 4w², a numerator occurring in 2tw + w·d(tw)/dw, becomes 6 + w(w² − 3w + 12)/2. -/
theorem numerator_with_exp_replaced_by_cubic_taylor_polynomial (w Qw : ℝ) (hw : 0 < w) (eQw : Qw = exp w + 1 + w + w ^ 2 / 3) :
    3 * (Qw - exp w + 1 + w + w ^ 2 / 2 + w ^ 3 / 6) - 4 * w ^ 2 = 6 + w * (w ^ 2 - 3 * w + 12) / 2 := by
  subst eQw
  ring

end KineticAndPotentialEnergyOfH
